import Mathlib

/-!
# Dopant diffusion in a polycrystalline film with growing columnar grains

A dopant diffuses through a polycrystalline film of thickness xH. Its columnar grains have lateral size xL, growing with time t as xL² = xL0² + xK·t. Thin vertical boundaries of width xd occupy the volume fraction f = xq·xd/xL, with shape factor xq. The diffusivities are xDl in the lattice and xDb in the boundaries. In local equilibrium, the boundary concentration is xs times the grain concentration. Parallel conduction gives the effective diffusivity D_eff = ((1−f)·xDl + xs·f·xDb)/(1−f+xs·f). The transport constant is xA = xq·xs·xd·xDb, and xl = xq·(xs−1)·xd is a length measuring dopant storage in the boundaries. When the boundaries carry nearly all the flux but store little dopant (boundary-dominated transport), D_eff = xA/xL, and its time integral, the diffusion budget, is 2·xA·(xL−xL0)/xK. A prescribed budget is written xB. The theorems verify algebra and calculus steps within this model.
-/

open Real

namespace DopantDiffusionInAPolycrystallineFilm

/-- For a regular hexagonal grain with distance xL between opposite sides, half the perimeter divided by the area is 2/xL. -/
theorem hexagonal_grain_boundary_length_per_area (xL : ℝ) (hxL : 0 < xL) :
    3 * xL / √3 / (6 * (√3 / 4) * (xL / √3) ^ 2) = 2 / xL := by
  field_simp
  ring

/-- For square grains, the boundary fraction with junctions counted once, 1 − (1 − xd/xL)², equals the thin-boundary value 2·xd/xL times the factor 1 − xd/(2·xL). -/
theorem square_grain_boundary_fraction_without_double_counting (xL xd : ℝ) (hxL : 0 < xL) (hxd : 0 < xd) :
    1 - (1 - xd / xL) ^ 2 = 2 * xd / xL * (1 - xd / (2 * xL)) := by
  ring

/-- The effective diffusivity equals xA/xL times (1 + (1 − f)·η)/(1 + xl/xL), where η = xDl·xL/xA. -/
theorem effective_diffusivity_factorization (xL xd xq xs xDl xDb : ℝ) (hxL : 0 < xL) (hxd : 0 < xd) (hxq : 0 < xq) (hxs : 0 < xs)
    (hxDl : 0 < xDl) (hxDb : 0 < xDb) (hne : 1 - xq * xd / xL + xs * xq * xd / xL ≠ 0)
    (hne1 : 1 + xq * (xs - 1) * xd / xL ≠ 0) :
    ((1 - xq * xd / xL) * xDl + xs * xq * xd / xL * xDb) / (1 - xq * xd / xL + xs * xq * xd / xL) = xq * xs * xd * xDb / xL * (1 + (1 - xq * xd / xL) * xDl * xL / (xq * xs * xd * xDb)) / (1 + xq * (xs - 1) * xd / xL) := by
  field_simp
  ring

/-- The time for the grains to grow from xL0 to xL0 + xK·xB/(2·xA), the size at which boundary-dominated transport reaches the budget xB, is the fixed-grain time xL0·xB/xA plus the growth term xK·xB²/(4·xA²). -/
theorem time_to_reach_prescribed_budget (xL0 xK xA xB : ℝ) (hxL0 : 0 < xL0) (hxK : 0 < xK) (hxA : 0 < xA) (hxB : 0 < xB) :
    ((xL0 + xK * xB / (2 * xA)) ^ 2 - xL0 ^ 2) / xK = xL0 * xB / xA + xK * xB ^ 2 / (4 * xA ^ 2) := by
  field_simp
  ring

/-- The effective diffusivity equals the lattice diffusivity xDl plus the boundary term xq·xs·xd·(xDb − xDl)/(xL + xl). -/
theorem effective_diffusivity_eq_lattice_plus_boundary_term (xL xd xq xs xDl xDb : ℝ) (hxL : 0 < xL) (hxd : 0 < xd) (hxq : 0 < xq) (hxs : 0 < xs)
    (hxDl : 0 < xDl) (hxDb : 0 < xDb) (hne : 1 - xq * xd / xL + xs * xq * xd / xL ≠ 0)
    (hne1 : xL + xq * (xs - 1) * xd ≠ 0) :
    ((1 - xq * xd / xL) * xDl + xs * xq * xd / xL * xDb) / (1 - xq * xd / xL + xs * xq * xd / xL) = xDl + xq * xs * xd * (xDb - xDl) / (xL + xq * (xs - 1) * xd) := by
  grind

/-- For positive xl, the derivative of xL − xL0 − xl·ln((xL + xl)/(xL0 + xl)) with respect to the grain size xL is xL/(xL + xl), the size-dependent factor in the budget integral of the boundary term. -/
theorem antiderivative_for_budget_with_boundary_storage (xL xL0 xl : ℝ) (hxL : 0 < xL) (hxL0 : 0 < xL0) (hxl : 0 < xl) :
    deriv (fun xL ↦ xL - xL0 - xl * log ((xL + xl) / (xL0 + xl))) xL = xL / (xL + xl) := by
  have hder : HasDerivAt (fun xL ↦ xL - xL0 - xl * log ((xL + xl) / (xL0 + xl))) _ xL :=
    ((hasDerivAt_id' _).sub_const xL0).fun_sub (((((hasDerivAt_id' _).add_const xl).div_const (xL0 + xl)).log (by positivity)).const_mul xl)
  rw [hder.deriv]
  field_simp
  ring

/-- The time scale xL²/(2π²·xDl) of lateral exchange across a square grain, divided by the decay time xH²·xL/(π²·xA) of the slowest depth mode in boundary-dominated transport, equals xA·xL/(2·xH²·xDl). -/
theorem ratio_of_exchange_time_to_profile_decay_time (xL xA xDl xH : ℝ) (hxL : 0 < xL) (hxA : 0 < xA) (hxDl : 0 < xDl) (hxH : 0 < xH) :
    xL ^ 2 / (2 * π ^ 2 * xDl) / (xH ^ 2 * xL / (π ^ 2 * xA)) = xA * xL / (2 * xH ^ 2 * xDl) := by
  field_simp

/-- The lateral exchange time scale xL²/(2π²·xDl), divided by the grain growth time scale 2·xL²/xK, equals xK/(4π²·xDl), independent of the grain size. -/
theorem ratio_of_exchange_time_to_grain_growth_time (xL xK xDl : ℝ) (hxL : 0 < xL) (hxK : 0 < xK) (hxDl : 0 < xDl) :
    xL ^ 2 / (2 * π ^ 2 * xDl) / (2 * xL ^ 2 / xK) = xK / (4 * π ^ 2 * xDl) := by
  field_simp
  ring

/-- The lower limit xA·xL/(2·xH²) on the lattice diffusivity, set by local equilibrium, divided by the upper limit xA/xL, set by boundary dominance, equals xL²/(2·xH²). -/
theorem ratio_of_lower_to_upper_lattice_diffusivity_limit (xL xA xH : ℝ) (hxL : 0 < xL) (hxA : 0 < xA) (hxH : 0 < xH) :
    xA * xL / (2 * xH ^ 2) / (xA / xL) = xL ^ 2 / (2 * xH ^ 2) := by
  field_simp

end DopantDiffusionInAPolycrystallineFilm
